import Mathlib

/-!
# Hartree-exchange-correlation kernel of the half-filled Hubbard dimer

Two electrons occupy two equivalent sites with hopping tq > 0 and on-site repulsion Uq > 0 (fixed nuclei, zero temperature, no damping, ħ = 1). With Rq = √(Uq² + 16tq²), the first singlet excitation energy is Wq = (Uq + Rq)/2 and the ground-state energy is Uq − Wq. A weak potential δv(n₁ − n₂) of frequency wq drives the occupation difference n₁ − n₂. Its linear response per unit δv is taken as given: chiq = Aq/(wq² − Wq²), with pole strength Aq = 32tq²/Rq, and chisq = 8tq/(wq² − 4tq²) for the noninteracting Kohn–Sham system. The Dyson equation gives the Hartree-exchange-correlation kernel as 1/chisq − 1/chiq. Further, Xq = Aq/Wq² is minus the zero-frequency response, fq = 1/Xq − tq/2 is the static kernel, kq = 1/Aq − 1/(8tq) is the kernel's coefficient of −wq², and Zq = 4tq/Rq is the ratio of interacting to Kohn–Sham pole strength.
-/

open Real

namespace HartreeExchangeCorrelationKernelOfThe

/-- At a positive frequency wq away from the interacting and Kohn–Sham resonances, the kernel 1/chisq − 1/chiq equals fq − kq·wq². -/
theorem kernel_eq_static_value_minus_quadratic_term (tq Uq wq Rq Aq Wq chiq chisq Xq fq kq : ℝ) (htq : 0 < tq) (hUq : 0 < Uq) (hwq : 0 < wq)
    (hne : wq ^ 2 - Wq ^ 2 ≠ 0) (hne1 : wq ^ 2 - 4 * tq ^ 2 ≠ 0) (hne2 : chisq ≠ 0)
    (hne3 : chiq ≠ 0) (eRq : Rq = √(Uq ^ 2 + 16 * tq ^ 2)) (eAq : Aq = 32 * tq ^ 2 / Rq)
    (eWq : Wq = (Uq + Rq) / 2) (echiq : chiq = Aq / (wq ^ 2 - Wq ^ 2))
    (echisq : chisq = 8 * tq / (wq ^ 2 - 4 * tq ^ 2)) (eXq : Xq = Aq / Wq ^ 2)
    (efq : fq = 1 / Xq - tq / 2) (ekq : kq = 1 / Aq - 1 / (8 * tq)) :
    1 / chisq - 1 / chiq = fq - kq * wq ^ 2 := by
  subst ekq efq eXq echisq echiq eWq eAq eRq
  field_simp
  ring

/-- The pole strength Aq equals −4tq times the derivative of the ground-state energy Uq − (Uq + √(Uq² + 16tq²))/2 with respect to tq at fixed Uq. -/
theorem pole_strength_eq_neg_four_hopping_mul_energy_derivative (tq Uq Rq Aq : ℝ) (htq : 0 < tq) (hUq : 0 < Uq) (eRq : Rq = √(Uq ^ 2 + 16 * tq ^ 2))
    (eAq : Aq = 32 * tq ^ 2 / Rq) :
    (-4) * tq * deriv (fun tq ↦ Uq - (Uq + √(Uq ^ 2 + 16 * tq ^ 2)) / 2) tq = Aq := by
  subst eAq eRq
  have hder : HasDerivAt (fun tq ↦ Uq - (Uq + √(Uq ^ 2 + 16 * tq ^ 2)) / 2) _ tq :=
    (((((((hasDerivAt_id' _).fun_pow 2).const_mul 16).const_add (Uq ^ 2)).sqrt (by positivity)).const_add Uq).div_const 2).const_sub Uq
  rw [hder.deriv]
  ring

/-- The kernel's frequency coefficient kq and the pole-strength ratio Zq satisfy 1 + 8tq·kq = 1/Zq. -/
theorem kernel_coefficient_gives_inverse_strength_ratio (tq Uq Rq Zq Aq kq : ℝ) (htq : 0 < tq) (hUq : 0 < Uq)
    (eRq : Rq = √(Uq ^ 2 + 16 * tq ^ 2)) (eZq : Zq = 4 * tq / Rq)
    (eAq : Aq = 32 * tq ^ 2 / Rq) (ekq : kq = 1 / Aq - 1 / (8 * tq)) :
    1 + 8 * tq * kq = 1 / Zq := by
  subst ekq eAq eZq eRq
  field_simp
  ring

end HartreeExchangeCorrelationKernelOfThe
